import Mathlib

/-!
# Square-well fluid: structure factor tail and virial pressure

A classical, uniform, isotropic fluid of number density ρ has a square-well pair potential with edges r₁ = σ (hard core) and r₂ = λσ. Its packing fraction is η = πρσ³/6. The radial distribution function g jumps by Δⱼ at rⱼ, going outward. At large wavenumber k, each jump contributes Aⱼ cos(krⱼ)/k² to S(k) − 1 at leading order, where S is the structure factor and Aⱼ = 4πρrⱼΔⱼ. The Ornstein–Zernike relation gives ρĉ = 1 − 1/S for the transformed direct correlation function ĉ. The virial theorem gives the compressibility factor Z = 1 + 4η(Δ₁ + λ³Δ₂). These relations are premises; the theorems are algebraic steps.

In the first and third theorems, x is ρ, u is σ, v is λ, q is k, Aa is the jump Δ₁ = g(σ⁺), and Ab is the jump Δ₂. In the second, u is S(k).
-/

open Real

namespace SquareWellFluidStructureFactorTail

/-- The prefactor 4πρλσ/k² of Δ₂ cos(λkσ) in the tail of the structure factor equals 24ηλ/(kσ)². -/
theorem well_edge_tail_prefactor_in_packing_fraction (x q u v : ℝ) (hx : 0 < x) (hq : 0 < q) (hu : 0 < u) (hv : 0 < v) :
    4 * π * x * v * u / q ^ 2 = 24 * (π * x * u ^ 3 / 6) * v / (q * u) ^ 2 := by
  field_simp
  ring

/-- For a positive structure factor S, the Ornstein–Zernike expression 1 − 1/S for ρĉ equals (S − 1) − (S − 1)²/S. -/
theorem direct_correlation_eq_linear_term_minus_quadratic_remainder (u : ℝ) (hu : 0 < u) :
    1 - 1 / u = u - 1 - (u - 1) ^ 2 / u := by
  field_simp
  ring

/-- With the tail amplitudes Aⱼ = 4πρrⱼΔⱼ at r₁ = σ and r₂ = λσ, the combination (r₁²A₁ + r₂²A₂)/6 equals 4η(Δ₁ + λ³Δ₂), the virial expression for Z − 1. -/
theorem tail_amplitude_sum_eq_virial_term (x u v Aa Ab : ℝ) (hx : 0 < x) (hu : 0 < u) (hv : 0 < v) :
    (u ^ 2 * 4 * π * x * u * Aa + (v * u) ^ 2 * 4 * π * x * v * u * Ab) / 6 = 4 * (π * x * u ^ 3 / 6) * (Aa + v ^ 3 * Ab) := by
  ring

end SquareWellFluidStructureFactorTail
